import Mathlib

/-!
# Steam and oxygen exponents of a hydroxide vapour over a solid oxide

An ideal-gas species MO_aH_b (a oxygen, b hydrogen atoms) is in equilibrium with a pure solid oxide MO_z, steam and oxygen at fixed temperature. All pressures are divided by the standard pressure. The premise is that the species has pressure K·p(H₂O)^mexp·p(O₂)^nexp, with equilibrium constant K and, from the atom balances, mexp = b/2 and nexp = (2a−2z−b)/4. Counting O as −2 and H as +1, the metal's valence is vS = 2z in the solid and 2a−b in the vapour. Over a lower oxide MO_(z−dlt), the oxygen exponent is nlow.

For three coexisting species at fixed steam pressure, t = ln p(O₂); n1, n2, n3 are their oxygen exponents and c1, c2, c3 their respective factors K·p(H₂O)^mexp. Their pressures sum to psum; f1, f2, f3 are their shares of psum, and nbar is the share-weighted mean oxygen exponent.
-/

open Real

namespace SteamAndOxygenExponentsOfA

/-- In a vapour species with z + b/2 oxygen atoms and b hydrogen atoms, that is, one formula unit of the oxide plus b/2 molecules of water, the metal has the same valence as in the solid. -/
theorem oxide_plus_water_keeps_valence (b z vS : ℝ) (hb : 0 < b) (hz : 0 < z) (evS : vS = 2 * z) :
    2 * (z + b / 2) - b = vS := by
  subst evS
  ring

/-- The steam exponent divided by the sum of the steam and oxygen exponents equals 2b/(2a − 2z + b), provided the denominators are nonzero. -/
theorem steam_exponent_over_exponent_sum (a b z mexp nexp : ℝ) (ha : 0 < a) (hb : 0 < b) (hz : 0 < z) (hne : mexp + nexp ≠ 0)
    (hne1 : 2 * a - 2 * z + b ≠ 0) (emexp : mexp = b / 2)
    (enexp : nexp = (2 * a - 2 * z - b) / 4) :
    mexp / (mexp + nexp) = 2 * b / (2 * a - 2 * z + b) := by
  subst enexp emexp
  grind

/-- For three vapour species at fixed steam pressure, the derivative of the logarithm of their total pressure with respect to ln p(O₂) is the mean of their oxygen exponents, weighted by their pressure shares. -/
theorem total_pressure_oxygen_slope_eq_mean_exponent (t n1 n2 n3 c1 c2 c3 psum f1 f2 f3 nbar : ℝ) (hc1 : 0 < c1) (hc2 : 0 < c2) (hc3 : 0 < c3)
    (epsum : psum = c1 * exp (n1 * t) + c2 * exp (n2 * t) + c3 * exp (n3 * t))
    (ef1 : f1 = c1 * exp (n1 * t) / psum) (ef2 : f2 = c2 * exp (n2 * t) / psum)
    (ef3 : f3 = c3 * exp (n3 * t) / psum) (enbar : nbar = f1 * n1 + f2 * n2 + f3 * n3) :
    deriv (fun t ↦ log (c1 * exp (n1 * t) + c2 * exp (n2 * t) + c3 * exp (n3 * t))) t = nbar := by
  subst enbar ef3 ef2 ef1 epsum
  have hder : HasDerivAt (fun t ↦ log (c1 * exp (n1 * t) + c2 * exp (n2 * t) + c3 * exp (n3 * t))) _ t :=
    (((((hasDerivAt_id' _).const_mul n1).exp.const_mul c1).fun_add (((hasDerivAt_id' _).const_mul n2).exp.const_mul c2)).fun_add (((hasDerivAt_id' _).const_mul n3).exp.const_mul c3)).log (by positivity)
  rw [hder.deriv]
  ring

/-- For three vapour species at fixed steam pressure, the derivative of the first species' pressure share with respect to ln p(O₂) is that share times the difference between its oxygen exponent and the mean oxygen exponent. -/
theorem share_oxygen_slope_eq_share_mul_exponent_excess (t n1 n2 n3 c1 c2 c3 psum f1 f2 f3 nbar : ℝ) (hc1 : 0 < c1) (hc2 : 0 < c2) (hc3 : 0 < c3)
    (epsum : psum = c1 * exp (n1 * t) + c2 * exp (n2 * t) + c3 * exp (n3 * t))
    (ef1 : f1 = c1 * exp (n1 * t) / psum) (ef2 : f2 = c2 * exp (n2 * t) / psum)
    (ef3 : f3 = c3 * exp (n3 * t) / psum) (enbar : nbar = f1 * n1 + f2 * n2 + f3 * n3) :
    deriv (fun t ↦ c1 * exp (n1 * t) / (c1 * exp (n1 * t) + c2 * exp (n2 * t) + c3 * exp (n3 * t))) t = f1 * (n1 - nbar) := by
  subst enbar ef3 ef2 ef1 epsum
  have hder : HasDerivAt (fun t ↦ c1 * exp (n1 * t) / (c1 * exp (n1 * t) + c2 * exp (n2 * t) + c3 * exp (n3 * t))) _ t :=
    (((hasDerivAt_id' _).const_mul n1).exp.const_mul c1).fun_div (((((hasDerivAt_id' _).const_mul n1).exp.const_mul c1).fun_add (((hasDerivAt_id' _).const_mul n2).exp.const_mul c2)).fun_add (((hasDerivAt_id' _).const_mul n3).exp.const_mul c3)) (by positivity)
  rw [hder.deriv]
  field_simp

/-- The oxygen exponent of a vapour species is larger by dlt/2 over the lower oxide MO_(z−dlt) than over MO_z. -/
theorem oxygen_exponent_increase_over_lower_oxide (a b z dlt nexp nlow : ℝ) (ha : 0 < a) (hb : 0 < b) (hz : 0 < z) (hdlt : 0 < dlt)
    (enexp : nexp = (2 * a - 2 * z - b) / 4) (enlow : nlow = (2 * a - 2 * (z - dlt) - b) / 4) :
    nlow = nexp + dlt / 2 := by
  subst enlow enexp
  ring

end SteamAndOxygenExponentsOfA
